import Mathlib

/-!
# Charge waves on a metallic carbon nanotube above a gate

A metallic carbon nanotube above a grounded gate has four channels, each with a right-moving and a left-moving branch of linear dispersion. Scattering and magnetic inductance are neglected, and the electrostatic potential is local, charge per length divided by ce.

w is the Fermi velocity, b = e²/h, and ce the electrostatic capacitance to the gate. cqs is the quantum capacitance, lks the kinetic inductance, and cs the series combination of ce and cqs, all per length. nr and nl are e times the excess electron number per length in one right-moving and one left-moving branch.

x is the position along the tube and t the time. With g = 1/√(1 + 8b/(w·ce)), the wave has voltage sin(x − w·t/g), in units of its amplitude and inverse wave number, and current 8·b·g times this voltage. Voltage means the electrons' mean electrochemical potential, relative to equilibrium, divided by −e.
-/

open Real

namespace ChargeWavesOnAMetallicCarbon

/-- With the same branch densities in all four channels, the band energy per length is the sum of a capacitive term in the total charge per length and an inductive term in the current. -/
theorem band_energy_eq_capacitive_add_inductive (w b nr nl cqs lks : ℝ) (hw : 0 < w) (hb : 0 < b) (hnr : 0 < nr) (hnl : 0 < nl)
    (ecqs : cqs = 8 * b / w) (elks : lks = 1 / (8 * b * w)) :
    4 * w / (2 * b) * (nr ^ 2 + nl ^ 2) = (4 * (nr + nl)) ^ 2 / (2 * cqs) + lks * (4 * w * (nr - nl)) ^ 2 / 2 := by
  subst elks ecqs
  field_simp
  ring

/-- For the sinusoidal wave with velocity w/g and impedance 1/(8·b·g), the voltage gradient along the tube is minus the kinetic inductance per length times the time derivative of the current. -/
theorem charge_wave_voltage_gradient_eq_neg_inductance_mul_current_rate (x t w b ce lks : ℝ) (hx : 0 < x) (ht : 0 < t) (hw : 0 < w) (hb : 0 < b) (hce : 0 < ce)
    (elks : lks = 1 / (8 * b * w)) :
    deriv (fun x ↦ sin (x - w * t / (1 / √(1 + 8 * b / w / ce)))) x = (-lks) * deriv (fun t ↦ 8 * b * (1 / √(1 + 8 * b / w / ce)) * sin (x - w * t / (1 / √(1 + 8 * b / w / ce)))) t := by
  subst elks
  have hder1 : HasDerivAt (fun x ↦ sin (x - w * t / (1 / √(1 + 8 * b / w / ce)))) _ x :=
    ((hasDerivAt_id' _).sub_const (w * t / (1 / √(1 + 8 * b / w / ce)))).sin
  have hder2 : HasDerivAt (fun t ↦ 8 * b * (1 / √(1 + 8 * b / w / ce)) * sin (x - w * t / (1 / √(1 + 8 * b / w / ce)))) _ t :=
    ((((hasDerivAt_id' _).const_mul w).div_const (1 / √(1 + 8 * b / w / ce))).const_sub x).sin.const_mul (8 * b * (1 / √(1 + 8 * b / w / ce)))
  rw [hder1.deriv, hder2.deriv]
  field_simp

/-- For the same wave, the current gradient along the tube is minus the series capacitance per length times the time derivative of the voltage. -/
theorem charge_wave_current_gradient_eq_neg_capacitance_mul_voltage_rate (x t w b ce cqs cs : ℝ) (hx : 0 < x) (ht : 0 < t) (hw : 0 < w) (hb : 0 < b)
    (hce : 0 < ce) (ecqs : cqs = 8 * b / w) (ecs : cs = ce * cqs / (ce + cqs)) :
    deriv (fun x ↦ 8 * b * (1 / √(1 + 8 * b / w / ce)) * sin (x - w * t / (1 / √(1 + 8 * b / w / ce)))) x = (-cs) * deriv (fun t ↦ sin (x - w * t / (1 / √(1 + 8 * b / w / ce)))) t := by
  subst ecs ecqs
  have hder1 : HasDerivAt (fun x ↦ 8 * b * (1 / √(1 + 8 * b / w / ce)) * sin (x - w * t / (1 / √(1 + 8 * b / w / ce)))) _ x :=
    ((hasDerivAt_id' _).sub_const (w * t / (1 / √(1 + 8 * b / w / ce)))).sin.const_mul (8 * b * (1 / √(1 + 8 * b / w / ce)))
  have hder2 : HasDerivAt (fun t ↦ sin (x - w * t / (1 / √(1 + 8 * b / w / ce)))) _ t :=
    ((((hasDerivAt_id' _).const_mul w).div_const (1 / √(1 + 8 * b / w / ce))).const_sub x).sin
  rw [hder1.deriv, hder2.deriv]
  grind

end ChargeWavesOnAMetallicCarbon
